import Mathlib

/-!
# Diffusion-limited capture of electrons by an attractive centre

Electrons of a single speed v diffuse through a crystal towards an attractive centre. An electron that enters the sphere of radius r around the centre is taken to be captured at once. The mean free path L between collisions is much shorter than r, and the pull of the centre on the electrons outside the sphere is left out.

At distance s from the centre, the steady electron density is n0 · (1 − r/s), where n0 is the density far away. D is the diffusion coefficient. For a random walk in three dimensions it is the mean square free path 2L² divided by six times the mean time L/v per free path. The effective capture cross section is the total inward flow of electrons divided by n0 · v, which gives 4πDr/v.
-/

open Real

namespace DiffusionLimitedCaptureOfElectronsBy

/-- For the density n0 · (1 − r/s), the inward diffusive flow through a sphere of radius s around the centre is 4πDr · n0, whatever the distance s. -/
theorem inward_flow_independent_of_distance (r s D n0 : ℝ) (hr : 0 < r) (hs : 0 < s) (hD : 0 < D) (hn0 : 0 < n0) :
    4 * π * s ^ 2 * D * deriv (fun s ↦ n0 * (1 - r / s)) s = 4 * π * D * r * n0 := by
  have hder : HasDerivAt (fun s ↦ n0 * (1 - r / s)) _ s :=
    (((hasDerivAt_const _ r).fun_div (hasDerivAt_id' _) (by positivity)).const_sub 1).const_mul n0
  rw [hder.deriv]
  field_simp
  ring

/-- With the random-walk diffusion coefficient 2L²/(6L/v), the effective capture cross section 4πDr/v equals 4πrL/3. -/
theorem capture_cross_section_eq_four_pi_div_three_mul_radius_mul_free_path (r L v : ℝ) (hr : 0 < r) (hL : 0 < L) (hv : 0 < v) :
    4 * π * (2 * L ^ 2 / (6 * L / v)) * r / v = 4 * π * r * L / 3 := by
  field_simp
  ring

end DiffusionLimitedCaptureOfElectronsBy
